import Mathlib

/-!
# Finite-size error of the twist-averaged exchange energy: algebra of the remainder bound

An unpolarised electron gas is described by a plane-wave determinant in a simple cubic cell of side Ls, with the Ewald interaction including the Madelung term, averaged over twists at fixed Fermi wave number kf (Hartree atomic units). The finite-size error of the exchange energy per electron is Δ₁ + δ. The leading term is Δ₁ = −3·Cs/(4·kf·Ls²), where Cs ≈ 2.8373 is the Madelung constant. The remainder δ is −½ times the sum of a function w over the nonzero lattice vectors. At real-space distance x, w = 2·P(y)/(π·x), where y = 2·kf·x and the function P obeys |P(y)| ≤ 6/y³. Summing gives |δ| ≤ 3·Zs/(4π·kf³·Ls⁴), where Zs ≈ 16.532 is the sum of 1/|n|⁴ over nonzero integer triples n. These expressions and bounds are taken as given; the theorems verify two algebraic steps involving them.
-/

open Real

namespace FiniteSizeErrorOfTheTwist

/-- For positive distance x and Fermi wave number kf, the prefactor 2/(π·x) of w times the bound 6/y³ on |P|, taken at y = 2·kf·x, equals 3/(2π·kf³·x⁴). -/
theorem real_space_remainder_bound_eq_inverse_fourth_power (x kf : ℝ) (hx : 0 < x) (hkf : 0 < kf) :
    2 / (π * x) * 6 / (2 * kf * x) ^ 3 = 3 / (2 * π * kf ^ 3 * x ^ 4) := by
  ring

/-- For positive kf, Ls, Cs and Zs, the bound 3·Zs/(4π·kf³·Ls⁴) on the remainder, divided by the magnitude 3·Cs/(4·kf·Ls²) of the leading error, equals Zs/(π·Cs·(kf·Ls)²). -/
theorem ratio_of_remainder_bound_to_leading_error (kf Ls Cs Zs : ℝ) (hkf : 0 < kf) (hLs : 0 < Ls) (hCs : 0 < Cs) (hZs : 0 < Zs) :
    3 * Zs / (4 * π * kf ^ 3 * Ls ^ 4) / (3 * Cs / (4 * kf * Ls ^ 2)) = Zs / (π * Cs * (kf * Ls) ^ 2) := by
  field_simp

end FiniteSizeErrorOfTheTwist
